import Mathlib

/-!
# Two identities for the electrostatics of a charged supercell

A spherical defect of charge q is repeated on a Bravais lattice with a uniform compensating background, in a dielectric of relative permittivity ε; k = 1/(4πε₀ε). The length Lc is the cube root of the primitive cell volume V, so V = Lc³. For a point charge, the periodic energy minus the isolated energy is −αkq²/(2Lc), where α is the Madelung constant.

Ewald's method, with inverse length η, writes −α/Lc as a real-space sum plus a reciprocal-space sum, minus the self term 2η/√π and the zero-mean term π/(η²V). Here η = √π/Lc.

For a defect modelled as a uniformly charged ball, b is its radius and r the distance from its centre. Its potential for r ≤ b is taken as kq(3b² − r²)/(2b³), from Gauss's law; that of a point charge is kq/r.
-/

open Real

namespace TwoIdentitiesForTheElectrostaticsOf

/-- For the Ewald parameter η = √π/Lc and the cell volume V = Lc³, the self term 2η/√π and the zero-mean term π/(η²V) add up to 3/Lc. -/
theorem ewald_self_and_zero_mean_terms_sum_to_three_over_cell_length (Lc : ℝ) (hLc : 0 < Lc) :
    2 * (√π / Lc) / √π + π / ((√π / Lc) ^ 2 * Lc ^ 3) = 3 / Lc := by
  field_simp
  rw [Real.sq_sqrt (by positivity)]
  ring

/-- In units of kq, the point-charge potential 1/r minus the expression (3b² − r²)/(2b³) for the potential inside a uniform ball equals (b − r)²(2b + r)/(2b³r), for positive r and b. -/
theorem point_charge_minus_uniform_ball_potential_factorization (r b : ℝ) (hr : 0 < r) (hb : 0 < b) :
    1 / r - (3 * b ^ 2 - r ^ 2) / (2 * b ^ 3) = (b - r) ^ 2 * (2 * b + r) / (2 * b ^ 3 * r) := by
  field_simp
  ring

end TwoIdentitiesForTheElectrostaticsOf
